import Mathlib

/-!
# Photon emission by a channelled electron on a helix around an atomic string

An electron of energy ε and Lorentz factor g0 = γ ≫ 1 follows a helix of radius rho = ρ and angular frequency nu = ν around a straight, static atomic string; K = γρν, K2 = K², ħ=c=1. Its potential energy is −U·ln(1+bb²/ρ²), with strength U and screening radius bb.

It emits a photon of energy om = ω at a small angle θ to the axis, keeping energy e1 = ε′ = ε−ω; th = θ² and ω′ = ωε/ε′. The Baier–Katkov emission integrand contains N = [(ε²+ε′²)(v₁·v₂−1)+ω²/γ²]/(2ε′²), with velocities v₁, v₂ at times t₁, t₂. The variable t is the phase ν(t₁−t₂).

Harmonic s requires λ = ω′(1+K²+γ²θ²)/(2γ²) to equal sν, and its Bessel functions have argument ξ = ω′ρθ. The reduced photon energy is q = ω′(1+K²)/(2γ²ν), and r = s−q. All theorem variables are positive.
-/

open Real

namespace PhotonEmissionByAChannelledElectron

/-- For the string potential −U·ln(1+bb²/ρ²), the radius ρ times the radial derivative of the potential equals 2U·bb²/(ρ²+bb²). -/
theorem radius_times_string_potential_derivative (rho U bb : ℝ) (hrho : 0 < rho) (hU : 0 < U) (hbb : 0 < bb) :
    rho * deriv (fun rho ↦ (-U) * log (1 + bb ^ 2 / rho ^ 2)) rho = 2 * U * bb ^ 2 / (rho ^ 2 + bb ^ 2) := by
  have hder : HasDerivAt (fun rho ↦ (-U) * log (1 + bb ^ 2 / rho ^ 2)) _ rho :=
    ((((hasDerivAt_const _ (bb ^ 2)).fun_div ((hasDerivAt_id' _).fun_pow 2) (by positivity)).const_add 1).log (by positivity)).const_mul (-U)
  rw [hder.deriv]
  field_simp
  ring

/-- With the helix value v₁·v₂−1 = −[1+K²(1−cos t)]/γ² inserted, the factor N equals −(ε/ε′)[1+DK²(1−cos t)]/γ², where D = (ε²+ε′²)/(2εε′) and ε = ε′+ω. -/
theorem baier_katkov_factor_on_helix (e1 om g0 K t : ℝ) (he1 : 0 < e1) (hom : 0 < om) (hg0 : 0 < g0) (hK : 0 < K) (ht : 0 < t) :
    (((e1 + om) ^ 2 + e1 ^ 2) * ((-(1 + K ^ 2 * (1 - cos t))) / g0 ^ 2) + om ^ 2 / g0 ^ 2) / (2 * e1 ^ 2) = (-((e1 + om) / e1)) * (1 + ((e1 + om) ^ 2 + e1 ^ 2) / (2 * (e1 + om) * e1) * K ^ 2 * (1 - cos t)) / g0 ^ 2 := by
  field_simp
  ring

/-- The product of ω/(4π²) from the emission formula, ε/ε′ from N, 2π from the time integration and π from the solid angle, divided by the derivative dλ/d(θ²), assumed nonzero, equals 1. -/
theorem angular_integration_prefactors_multiply_to_one (e1 om g0 K th : ℝ) (he1 : 0 < e1) (hom : 0 < om) (hg0 : 0 < g0) (hK : 0 < K)
    (hth : 0 < th)
    (hne : deriv (fun th ↦ om * (e1 + om) / e1 * (1 + K ^ 2 + g0 ^ 2 * th) / (2 * g0 ^ 2)) th ≠ 0) :
    om / (4 * π ^ 2) * ((e1 + om) / e1) * 2 * π * π / deriv (fun th ↦ om * (e1 + om) / e1 * (1 + K ^ 2 + g0 ^ 2 * th) / (2 * g0 ^ 2)) th = 1 := by
  have hder : HasDerivAt (fun th ↦ om * (e1 + om) / e1 * (1 + K ^ 2 + g0 ^ 2 * th) / (2 * g0 ^ 2)) _ th :=
    ((((hasDerivAt_id' _).const_mul (g0 ^ 2)).const_add (1 + K ^ 2)).const_mul (om * (e1 + om) / e1)).div_const (2 * g0 ^ 2)
  rw [hder.deriv]
  field_simp
  ring

/-- For ω′ = 2γ²νq/(1+K²) and the angle given by γ²θ² = (1+K²)r/q, the frequency λ equals (q+r)ν, that is, sν. -/
theorem emission_angle_satisfies_harmonic_condition (g0 K nu q r : ℝ) (hg0 : 0 < g0) (hK : 0 < K) (hnu : 0 < nu) (hq : 0 < q) (hr : 0 < r) :
    2 * g0 ^ 2 * nu * q / (1 + K ^ 2) * (1 + K ^ 2 + (1 + K ^ 2) * r / q) / (2 * g0 ^ 2) = (q + r) * nu := by
  field_simp

/-- For ω′ = 2γ²νq/(1+K²), ρ = K/(γν) and θ² = (1+K²)r/(qγ²), the squared Bessel argument ξ² = ω′²ρ²θ² equals 4K²qr/(1+K²). -/
theorem bessel_argument_squared_at_emission_angle (g0 K nu q r : ℝ) (hg0 : 0 < g0) (hK : 0 < K) (hnu : 0 < nu) (hq : 0 < q) (hr : 0 < r) :
    (2 * g0 ^ 2 * nu * q / (1 + K ^ 2)) ^ 2 * (K / (g0 * nu)) ^ 2 * (1 + K ^ 2) * r / (q * g0 ^ 2) = 4 * K ^ 2 * q * r / (1 + K ^ 2) := by
  field_simp
  ring

/-- The factor K/(1+K²), to which the orbit radius is proportional at fixed γ, q and ω′, has the logarithmic derivative d ln[K/(1+K²)]/d ln K² = −(K²−1)/[2(K²+1)]. -/
theorem log_derivative_of_orbit_radius_factor (K2 : ℝ) (hK2 : 0 < K2) :
    K2 * deriv (fun K2 ↦ log (√K2 / (1 + K2))) K2 = (-(K2 - 1)) / (2 * (K2 + 1)) := by
  have hder : HasDerivAt (fun K2 ↦ log (√K2 / (1 + K2))) _ K2 :=
    (((hasDerivAt_id' _).sqrt (by positivity)).fun_div ((hasDerivAt_id' _).const_add 1) (by positivity)).log (by positivity)
  rw [hder.deriv]
  field_simp
  rw [Real.sq_sqrt (by positivity)]
  ring

end PhotonEmissionByAChannelledElectron
